import Mathlib

/-!
# Energy transfer and threshold energy for knock-on ejection of an atom by an electron

A beam electron collides elastically with a single atom at rest, for example a chalcogen atom in a sheet. Relativistic energy and momentum are conserved, and the atom leaves its site if and only if it receives a kinetic energy above the displacement energy d. The rest energies are u = mc² for the electron and a = Mc² for the atom, and w is the total energy of the incoming electron, kinetic plus rest energy. The largest kinetic energy the atom can receive, reached in a head-on collision, is 2a(w² − u²)/(a² + u² + 2aw). For a heavy atom (u ≪ a and d ≪ a), the threshold kinetic energy of the electron is √(u² + ad/2) − u.
-/

open Real

namespace EnergyTransferAndThresholdEnergyFor

/-- The derivative of the largest energy transfer 2a(w² − u²)/(a² + u² + 2aw) with respect to the electron's total energy w is 4a(aw + u²)(w + a)/(a² + u² + 2aw)². -/
theorem deriv_max_energy_transfer_wrt_electron_energy (u a w : ℝ) (hu : 0 < u) (ha : 0 < a) (hw : 0 < w) :
    deriv (fun w ↦ 2 * a * (w ^ 2 - u ^ 2) / (a ^ 2 + u ^ 2 + 2 * a * w)) w = 4 * a * (a * w + u ^ 2) * (w + a) / (a ^ 2 + u ^ 2 + 2 * a * w) ^ 2 := by
  have hder : HasDerivAt (fun w ↦ 2 * a * (w ^ 2 - u ^ 2) / (a ^ 2 + u ^ 2 + 2 * a * w)) _ w :=
    ((((hasDerivAt_id' _).fun_pow 2).sub_const (u ^ 2)).const_mul (2 * a)).fun_div (((hasDerivAt_id' _).const_mul (2 * a)).const_add (a ^ 2 + u ^ 2)) (by positivity)
  rw [hder.deriv]
  ring

/-- The derivative of the heavy-atom threshold energy √(u² + ad/2) − u with respect to the displacement energy d, at fixed rest energies, is a/(4√(u² + ad/2)). -/
theorem deriv_heavy_atom_threshold_wrt_displacement_energy (u a d : ℝ) (hu : 0 < u) (ha : 0 < a) (hd : 0 < d) :
    deriv (fun d ↦ √(u ^ 2 + a * d / 2) - u) d = a / (4 * √(u ^ 2 + a * d / 2)) := by
  have hder : HasDerivAt (fun d ↦ √(u ^ 2 + a * d / 2) - u) _ d :=
    (((((hasDerivAt_id' _).const_mul a).div_const 2).const_add (u ^ 2)).sqrt (by positivity)).sub_const u
  rw [hder.deriv]
  ring

end EnergyTransferAndThresholdEnergyFor
